import Mathlib

/-!
# Edge strain of a spherically bent disc and curvature of a released wafer pair

Two flat, stress-free wafers of the same linear elastic material are held at a common spherical curvature k, bonded in that shape without slip and released. k is the reciprocal of the interface's radius of curvature.

For the midplane strain during bonding, a wafer is treated as an isotropic disc of radius a, Young's modulus Y and Poisson ratio nu, in plane stress, with a traction-free edge and a shallow shape (a·k ≪ 1). At distance r from the centre, the radial midplane stress is Y·k²·(a² − r²)/16 and the hoop stress is Y·k²·(a² − 3r²)/16.

For the released pair, both wafers have thickness b. Deflections are small and midplane stretch from the spherical shape is neglected. The strain at the interface in the outer (convex-side) wafer minus that in the inner one is −b·k, to first order in b·k.
-/

open Real

namespace EdgeStrainOfASphericallyBent

/-- With the given radial and hoop stresses taken at the edge of the disc, Hooke's law in plane stress gives a midplane hoop strain of −k²a²/8. -/
theorem edge_hoop_strain_of_spherically_bent_disc (k a Y nu : ℝ) (hk : 0 < k) (ha : 0 < a) (hY : 0 < Y) (hnu : 0 < nu) :
    (Y * k ^ 2 * (a ^ 2 - 3 * a ^ 2) / 16 - nu * (Y * k ^ 2 * (a ^ 2 - a ^ 2) / 16)) / Y = (-k ^ 2) * a ^ 2 / 8 := by
  field_simp
  ring

/-- For two bonded wafers of equal thickness b with the strain difference −b·k, the curvature formula for a stack free of net force and moment gives 3k/4. -/
theorem released_curvature_of_equal_thickness_pair (k b : ℝ) (hk : 0 < k) (hb : 0 < b) :
    (-6) * ((-b) * k) * b * b / (b + b) ^ 3 = 3 * k / 4 := by
  field_simp
  ring

end EdgeStrainOfASphericallyBent
